import Mathlib

/-!
# Oxygen and fluorine fluxes at the floor of a deep trench

An SF₆–O₂ plasma feeds O and F atoms into a long silicon trench with vertical walls. Flow is steady and molecular. Entry is uniform; entry and re-emission follow the cosine law. Walls consume nothing; the floor consumes impacting atoms with constant probability and re-emits the rest uniformly over its width.

Ks is the probability, equal for both species, that an entering atom reaches the floor; an atom leaving the floor returns with probability 1−Ks. Sa is the floor's reaction probability; where Sb appears, Sa is oxygen's and Sb fluorine's. With D = Ks+Sa−Ks·Sa, the model gives η = Ks/D (flux arriving at the floor over entering flux) and q = Sa/D (probability that an atom reaching the floor is eventually consumed). R is oxygen's η over fluorine's. u is a wall point's distance from the opening or floor, in trench widths.
-/

open Real

namespace OxygenAndFluorineFluxesAtThe

/-- One minus the probability (1 − Sa)(1 − Ks) of surviving a floor impact and returning to the floor equals Ks + Sa − Ks·Sa. -/
theorem no_further_floor_impact_probability (Ks Sa : ℝ) (hKs : 0 < Ks) (hSa : 0 < Sa) :
    1 - (1 - Sa) * (1 - Ks) = Ks + Sa - Ks * Sa := by
  ring

/-- The expressions for the probabilities that an entering atom misses the floor, is consumed there, or reaches it and later escapes add up to one. -/
theorem three_fates_sum_to_one (Ks Sa : ℝ) (hKs : 0 < Ks) (hSa : 0 < Sa) (hne : 1 - (1 - Sa) * (1 - Ks) ≠ 0) :
    1 - Ks + Ks * (Sa + (1 - Sa) * Ks) / (1 - (1 - Sa) * (1 - Ks)) = 1 := by
  grind

/-- At fixed reaction probabilities, the derivative of the relative O/F floor flux ratio R with respect to the transmission probability Ks is (Sa − Sb)/(Ks + Sa − Ks·Sa)². -/
theorem deriv_flux_ratio_wrt_transmission (Ks Sa Sb : ℝ) (hKs : 0 < Ks) (hSa : 0 < Sa) (hSb : 0 < Sb) (hne : Ks + Sa - Ks * Sa ≠ 0)
    (hne1 : (Ks + Sa - Ks * Sa) ^ 2 ≠ 0) :
    deriv (fun Ks ↦ (Ks + Sb - Ks * Sb) / (Ks + Sa - Ks * Sa)) Ks = (Sa - Sb) / (Ks + Sa - Ks * Sa) ^ 2 := by
  have hder : HasDerivAt (fun Ks ↦ (Ks + Sb - Ks * Sb) / (Ks + Sa - Ks * Sa)) _ Ks :=
    (((hasDerivAt_id' _).add_const Sb).fun_sub ((hasDerivAt_id' _).mul_const Sb)).fun_div (((hasDerivAt_id' _).add_const Sa).fun_sub ((hasDerivAt_id' _).mul_const Sa)) hne
  rw [hder.deriv]
  ring

/-- The reciprocal of the relative floor flux is 1/η = 1 + Sa·(1/Ks − 1). -/
theorem reciprocal_relative_floor_flux (Ks Sa : ℝ) (hKs : 0 < Ks) (hSa : 0 < Sa) :
    (Ks + Sa - Ks * Sa) / Ks = 1 + Sa * (1 / Ks - 1) := by
  field_simp
  ring

/-- The relative O/F floor flux ratio can be written R = η + (1 − η)·Sb/Sa, where η is the relative floor flux of oxygen. -/
theorem flux_ratio_in_terms_of_oxygen_floor_flux (Ks Sa Sb : ℝ) (hKs : 0 < Ks) (hSa : 0 < Sa) (hSb : 0 < Sb) (hne : Ks + Sa - Ks * Sa ≠ 0) :
    Ks / (Ks + Sa - Ks * Sa) + (1 - Ks / (Ks + Sa - Ks * Sa)) * Sb / Sa = (Ks + Sb - Ks * Sb) / (Ks + Sa - Ks * Sa) := by
  field_simp
  ring

/-- The flux re-emitted by the floor relative to the entering flux, (1 − Sa)·η, equals 1 − q. -/
theorem reemitted_flux_eq_one_sub_consumption_probability (Ks Sa : ℝ) (hKs : 0 < Ks) (hSa : 0 < Sa) (hne : Ks + Sa - Ks * Sa ≠ 0) :
    (1 - Sa) * Ks / (Ks + Sa - Ks * Sa) = 1 - Sa / (Ks + Sa - Ks * Sa) := by
  grind

/-- At fixed Ks, the derivative of the eventual consumption probability q with respect to the reaction probability Sa is Ks/(Ks + Sa − Ks·Sa)². -/
theorem deriv_consumption_probability_wrt_reaction_probability (Ks Sa : ℝ) (hKs : 0 < Ks) (hSa : 0 < Sa) (hne : Ks + Sa - Ks * Sa ≠ 0)
    (hne1 : (Ks + Sa - Ks * Sa) ^ 2 ≠ 0) :
    deriv (fun Sa ↦ Sa / (Ks + Sa - Ks * Sa)) Sa = Ks / (Ks + Sa - Ks * Sa) ^ 2 := by
  have hder : HasDerivAt (fun Sa ↦ Sa / (Ks + Sa - Ks * Sa)) _ Sa :=
    (hasDerivAt_id' _).fun_div (((hasDerivAt_id' _).const_add Ks).fun_sub ((hasDerivAt_id' _).const_mul Ks)) hne
  rw [hder.deriv]
  ring

/-- The expression (1 − u/√(1 + u²))/2, the flux reaching the wall at distance u from an opening or floor that emits unit uniform flux, equals (1 − s′(u))/2 with s(u) = √(1 + u²). -/
theorem end_plane_to_wall_flux_as_derivative (u : ℝ) (hne : √(1 + u ^ 2) ≠ 0) :
    (1 - deriv (fun u ↦ √(1 + u ^ 2)) u) / 2 = (1 - u / √(1 + u ^ 2)) / 2 := by
  have hder : HasDerivAt (fun u ↦ √(1 + u ^ 2)) _ u :=
    (((hasDerivAt_id' _).fun_pow 2).const_add 1).sqrt (by positivity)
  rw [hder.deriv]
  ring

end OxygenAndFluorineFluxesAtThe
